import Mathlib

/-!
# Apparent threshold from tangent extrapolation in a silicon carbide transistor

An n-channel silicon carbide transistor has a resistive drift region on its drain side. At fixed drain voltage, its linear-regime current at overdrive u (gate voltage minus true threshold) is taken as kk·u/(1 + th·u). Here kk is the gain factor times the drain voltage, and th is the coefficient of the overdrive in the denominator. The tangent to this curve is drawn at overdrive v and extended to zero current to give an apparent threshold.

For the drift region, bet is the gain factor, w the drain voltage, r the constant drift resistance, t0 the channel's own value of the coefficient th, and cur the current; v is then the overdrive at which the current flows. For a true threshold shift, d is the rise of the threshold and v the overdrive at the tangent point before it, with the gate voltage there and th unchanged.
-/

open Real

namespace ApparentThresholdFromTangentExtrapolationIn

/-- The derivative of the current with respect to overdrive, taken at overdrive v, is kk/(1 + th·v)². -/
theorem transconductance_of_current_law (v kk th : ℝ) (hv : 0 < v) (hkk : 0 < kk) (hth : 0 < th) :
    deriv (fun u ↦ kk * u / (1 + th * u)) v = kk / (1 + th * v) ^ 2 := by
  have hder : HasDerivAt (fun u ↦ kk * u / (1 + th * u)) _ v :=
    ((hasDerivAt_id' _).const_mul kk).fun_div (((hasDerivAt_id' _).const_mul th).const_add 1) (by positivity)
  rw [hder.deriv]
  ring

/-- If the transconductance at v is nonzero, then v minus the ratio of current to transconductance equals −th·v². This is the overdrive at which the tangent reaches zero current. -/
theorem tangent_intercept_overdrive (v kk th : ℝ) (hv : 0 < v) (hkk : 0 < kk) (hth : 0 < th)
    (hne : deriv (fun u ↦ kk * u / (1 + th * u)) v ≠ 0) :
    v - kk * v / (1 + th * v) / deriv (fun u ↦ kk * u / (1 + th * u)) v = (-th) * v ^ 2 := by
  have hder : HasDerivAt (fun u ↦ kk * u / (1 + th * u)) _ v :=
    ((hasDerivAt_id' _).const_mul kk).fun_div (((hasDerivAt_id' _).const_mul th).const_add 1) (by positivity)
  rw [hder.deriv]
  field_simp
  ring

/-- At positive overdrive u, the line of slope kk/(1 + th·v)² that crosses zero at −th·v² differs from the current by that slope times th·(u − v)²/(1 + th·u). -/
theorem tangent_minus_current_eq_square_term (u v kk th : ℝ) (hu : 0 < u) (hv : 0 < v) (hkk : 0 < kk) (hth : 0 < th) :
    kk / (1 + th * v) ^ 2 * (u + th * v ^ 2) - kk * u / (1 + th * u) = kk / (1 + th * v) ^ 2 * th * (u - v) ^ 2 / (1 + th * u) := by
  field_simp
  ring

/-- The current given by the law with coefficient t0 + bet·r satisfies the circuit equation in which the voltage across the channel is w − cur·r. -/
theorem current_with_drift_resistance_satisfies_circuit_equation (v bet r w t0 cur : ℝ) (hv : 0 < v) (hbet : 0 < bet) (hr : 0 < r) (hw : 0 < w)
    (ht0 : 0 < t0) (ecur : cur = bet * w * v / (1 + (t0 + bet * r) * v)) :
    cur = bet * v * (w - cur * r) / (1 + t0 * v) := by
  subst ecur
  field_simp
  ring

/-- The apparent threshold shift for a true rise d, written as d − th·((v − d)² − v²), equals (1 + 2·th·v)·d − th·d². -/
theorem apparent_shift_for_true_threshold_rise (v th d : ℝ) (hv : 0 < v) (hth : 0 < th) (hd : 0 < d) :
    d - th * ((v - d) ^ 2 - v ^ 2) = (1 + 2 * th * v) * d - th * d ^ 2 := by
  ring

end ApparentThresholdFromTangentExtrapolationIn
